import Mathlib

/-!
# The COSMO screening factor for a point quadrupole in a spherical cavity

In the conductor-like screening model (COSMO), the reaction potential that a grounded conductor around the solute's cavity would produce is scaled by a factor f to represent a dielectric solvent. Here f is chosen to reproduce the dielectric energy of a point quadrupole at the centre of one sphere of radius R. Up to a common factor, the total potential is (r⁻³ − f r²/R⁵)P₂ inside and (1 − f)r⁻³P₂ outside, where r is the distance from the centre and P₂ is the second Legendre polynomial in the cosine of the polar angle. This potential is continuous at r = R, and continuity of the normal displacement there requires 3 + 2f = 3ε(1 − f), which is taken as given. In the theorems, ep is the solvent's relative permittivity ε, assumed positive, and (ep − 1)/(ep + 2/3) is the factor f.
-/

open Real

namespace TheCosmoScreeningFactorForA

/-- For ε > 0, the factor f = (ε − 1)/(ε + 2/3) satisfies 3 + 2f = 3ε(1 − f), the condition for continuity of the normal displacement at the cavity wall. -/
theorem screening_factor_satisfies_displacement_condition (ep : ℝ) (hep : 0 < ep) :
    3 + 2 * (ep - 1) / (ep + 2 / 3) = 3 * ep * (1 - (ep - 1) / (ep + 2 / 3)) := by
  field_simp
  ring

/-- For ε > 0, the factor f = (ε − 1)/(ε + 2/3) equals y/(1 + y), where y = 3(ε − 1)/5 and 1 + y ≠ 0. -/
theorem screening_factor_eq_y_div_one_add_y (ep : ℝ) (hep : 0 < ep) (hne : 1 + 3 * (ep - 1) / 5 ≠ 0) :
    (ep - 1) / (ep + 2 / 3) = 3 * (ep - 1) / 5 / (1 + 3 * (ep - 1) / 5) := by
  grind

end TheCosmoScreeningFactorForA
